import Mathlib

/-!
# Locating a gate breakdown from the source and drain currents

Gate current enters a transistor channel through a breakdown spot in the gate insulator and leaves, in a steady state, only at source and drain, which are at the same potential. The channel has uniform sheet conductance, and the access regions are ohmic and uniform across the width.

a, b and k are the resistances of the source access region, the drain access region and the whole channel. u is the distance of the spot from the source end of the channel, divided by the channel length. w is the drain fraction, the drain current divided by the sum of source and drain currents. The current divider gives w = (a + k·u)/(a + b + k); solved for the relative position, it gives X = (w·(a + b + k) − a)/k.

For two spots, p and q are their currents, y1 and y2 their relative positions, and rtwo is the combined drain fraction.
-/

open Real

namespace LocatingAGateBreakdownFromThe

/-- The drain fraction given by the current divider exceeds the relative position u of the spot by (a − (a + b)·u)/(a + b + k). This is the error made by taking the drain fraction itself as the relative position. -/
theorem drain_fraction_sub_relative_position (a b k u : ℝ) (ha : 0 < a) (hb : 0 < b) (hk : 0 < k) (hu : 0 < u) :
    (a + k * u) / (a + b + k) - u = (a - (a + b) * u) / (a + b + k) := by
  field_simp
  ring

/-- The derivative of the calculated relative position with respect to the drain fraction, at fixed resistances, is the total resistance divided by the channel resistance. -/
theorem deriv_position_wrt_drain_fraction (a b k w : ℝ) (ha : 0 < a) (hb : 0 < b) (hk : 0 < k) (hw : 0 < w) :
    deriv (fun w ↦ (w * (a + b + k) - a) / k) w = (a + b + k) / k := by
  have hder : HasDerivAt (fun w ↦ (w * (a + b + k) - a) / k) _ w :=
    (((hasDerivAt_id' _).mul_const (a + b + k)).sub_const a).div_const k
  rw [hder.deriv]
  ring

/-- The derivative of the calculated relative position with respect to the source access resistance, with the drain fraction and the other resistances fixed, is −(1 − w)/k. -/
theorem deriv_position_wrt_source_resistance (a b k w : ℝ) (ha : 0 < a) (hb : 0 < b) (hk : 0 < k) (hw : 0 < w) :
    deriv (fun a ↦ (w * (a + b + k) - a) / k) a = (-(1 - w)) / k := by
  have hder : HasDerivAt (fun a ↦ (w * (a + b + k) - a) / k) _ a :=
    (((((hasDerivAt_id' _).add_const b).add_const k).const_mul w).fun_sub (hasDerivAt_id' _)).div_const k
  rw [hder.deriv]
  ring

/-- The derivative of the calculated relative position with respect to the drain access resistance, with the drain fraction and the other resistances fixed, is w/k. -/
theorem deriv_position_wrt_drain_resistance (a b k w : ℝ) (ha : 0 < a) (hb : 0 < b) (hk : 0 < k) (hw : 0 < w) :
    deriv (fun b ↦ (w * (a + b + k) - a) / k) b = w / k := by
  have hder : HasDerivAt (fun b ↦ (w * (a + b + k) - a) / k) _ b :=
    (((((hasDerivAt_id' _).const_add a).add_const k).const_mul w).sub_const a).div_const k
  rw [hder.deriv]
  ring

/-- The derivative of the calculated relative position X with respect to the channel resistance, with the drain fraction and the access resistances fixed, is (w − X)/k. -/
theorem deriv_position_wrt_channel_resistance (a b k w X : ℝ) (ha : 0 < a) (hb : 0 < b) (hk : 0 < k) (hw : 0 < w)
    (eX : X = (w * (a + b + k) - a) / k) :
    deriv (fun k ↦ (w * (a + b + k) - a) / k) k = (w - X) / k := by
  subst eX
  have hder : HasDerivAt (fun k ↦ (w * (a + b + k) - a) / k) _ k :=
    ((((hasDerivAt_id' _).const_add (a + b)).const_mul w).sub_const a).fun_div (hasDerivAt_id' _) (by positivity)
  rw [hder.deriv]
  field_simp

/-- If the drain fraction is that of two spots whose drain currents add, the single-spot position formula returns the mean of their relative positions, weighted by their currents. -/
theorem two_spot_position_eq_weighted_mean (a b k p q y1 y2 rtwo : ℝ) (ha : 0 < a) (hb : 0 < b) (hk : 0 < k) (hp : 0 < p)
    (hq : 0 < q) (hy1 : 0 < y1) (hy2 : 0 < y2)
    (ertwo : rtwo = (p * (a + k * y1) + q * (a + k * y2)) / ((a + b + k) * (p + q))) :
    (rtwo * (a + b + k) - a) / k = (p * y1 + q * y2) / (p + q) := by
  subst ertwo
  field_simp
  ring

end LocatingAGateBreakdownFromThe
